import Mathlib

/-!
# Steady state of conduction-electron spin resonance at any microwave drive

Conduction electrons in small semiconductor grains feel a uniform static field B₀ along z and a uniform circular microwave field B₁(cos(w·t), sin(w·t), 0), with angular frequency w and time t. Their magnetisation is assumed to obey the Bloch equations: torque γB × M, with γ > 0 the magnitude of the gyromagnetic ratio, longitudinal relaxation time T1, transverse relaxation time T2, and equilibrium magnetisation M0 along z. The drive strength is w1 = γB₁ and the detuning is d = γB₀ − w, so w + d is the angular resonance frequency.

With D = 1 + d²·T2² + w1²·T1·T2, the steady-state expressions are u = M0·w1·d·T2²/D (dispersion signal, in phase with the drive), v = M0·w1·T2/D (absorption signal, lagging a quarter turn) and mz = M0·(1 + d²·T2²)/D (longitudinal magnetisation). The transverse laboratory components are mx = u·cos(w·t) + v·sin(w·t) and my = u·sin(w·t) − v·cos(w·t).
-/

open Real

namespace SteadyStateOfConductionElectronSpin

/-- For t > 0 the steady-state magnetisation satisfies the x component of the Bloch equations in the laboratory frame: the time derivative of mx equals w1·sin(w·t)·mz − (w + d)·my − mx/T2. -/
theorem steady_state_satisfies_lab_frame_bloch_x (w1 w T1 T2 t M0 d D u v mx my mz : ℝ) (hw1 : 0 < w1) (hw : 0 < w) (hT1 : 0 < T1)
    (hT2 : 0 < T2) (ht : 0 < t) (hM0 : 0 < M0) (hne : D ≠ 0)
    (hne1 : 1 + d ^ 2 * T2 ^ 2 + w1 ^ 2 * T1 * T2 ≠ 0)
    (eD : D = 1 + d ^ 2 * T2 ^ 2 + w1 ^ 2 * T1 * T2) (eu : u = M0 * w1 * d * T2 ^ 2 / D)
    (ev : v = M0 * w1 * T2 / D) (emx : mx = u * cos (w * t) + v * sin (w * t))
    (emy : my = u * sin (w * t) - v * cos (w * t)) (emz : mz = M0 * (1 + d ^ 2 * T2 ^ 2) / D) :
    deriv (fun t ↦ M0 * w1 * d * T2 ^ 2 / (1 + d ^ 2 * T2 ^ 2 + w1 ^ 2 * T1 * T2) * cos (w * t) + M0 * w1 * T2 / (1 + d ^ 2 * T2 ^ 2 + w1 ^ 2 * T1 * T2) * sin (w * t)) t = w1 * sin (w * t) * mz - (w + d) * my - mx / T2 := by
  subst emz emy emx ev eu eD
  have hder : HasDerivAt (fun t ↦ M0 * w1 * d * T2 ^ 2 / (1 + d ^ 2 * T2 ^ 2 + w1 ^ 2 * T1 * T2) * cos (w * t) + M0 * w1 * T2 / (1 + d ^ 2 * T2 ^ 2 + w1 ^ 2 * T1 * T2) * sin (w * t)) _ t :=
    (((hasDerivAt_id' _).const_mul w).cos.const_mul (M0 * w1 * d * T2 ^ 2 / (1 + d ^ 2 * T2 ^ 2 + w1 ^ 2 * T1 * T2))).fun_add (((hasDerivAt_id' _).const_mul w).sin.const_mul (M0 * w1 * T2 / (1 + d ^ 2 * T2 ^ 2 + w1 ^ 2 * T1 * T2)))
  rw [hder.deriv]
  field_simp
  ring

/-- For t > 0 the steady-state magnetisation satisfies the y component of the Bloch equations in the laboratory frame: the time derivative of my equals (w + d)·mx − w1·cos(w·t)·mz − my/T2. -/
theorem steady_state_satisfies_lab_frame_bloch_y (w1 w T1 T2 t M0 d D u v mx my mz : ℝ) (hw1 : 0 < w1) (hw : 0 < w) (hT1 : 0 < T1)
    (hT2 : 0 < T2) (ht : 0 < t) (hM0 : 0 < M0) (hne : D ≠ 0)
    (hne1 : 1 + d ^ 2 * T2 ^ 2 + w1 ^ 2 * T1 * T2 ≠ 0)
    (eD : D = 1 + d ^ 2 * T2 ^ 2 + w1 ^ 2 * T1 * T2) (eu : u = M0 * w1 * d * T2 ^ 2 / D)
    (ev : v = M0 * w1 * T2 / D) (emx : mx = u * cos (w * t) + v * sin (w * t))
    (emy : my = u * sin (w * t) - v * cos (w * t)) (emz : mz = M0 * (1 + d ^ 2 * T2 ^ 2) / D) :
    deriv (fun t ↦ M0 * w1 * d * T2 ^ 2 / (1 + d ^ 2 * T2 ^ 2 + w1 ^ 2 * T1 * T2) * sin (w * t) - M0 * w1 * T2 / (1 + d ^ 2 * T2 ^ 2 + w1 ^ 2 * T1 * T2) * cos (w * t)) t = (w + d) * mx - w1 * cos (w * t) * mz - my / T2 := by
  subst emz emy emx ev eu eD
  have hder : HasDerivAt (fun t ↦ M0 * w1 * d * T2 ^ 2 / (1 + d ^ 2 * T2 ^ 2 + w1 ^ 2 * T1 * T2) * sin (w * t) - M0 * w1 * T2 / (1 + d ^ 2 * T2 ^ 2 + w1 ^ 2 * T1 * T2) * cos (w * t)) _ t :=
    (((hasDerivAt_id' _).const_mul w).sin.const_mul (M0 * w1 * d * T2 ^ 2 / (1 + d ^ 2 * T2 ^ 2 + w1 ^ 2 * T1 * T2))).fun_sub (((hasDerivAt_id' _).const_mul w).cos.const_mul (M0 * w1 * T2 / (1 + d ^ 2 * T2 ^ 2 + w1 ^ 2 * T1 * T2)))
  rw [hder.deriv]
  field_simp
  ring

/-- For every positive drive strength and every detuning, the steady-state dispersion signal, absorption signal and longitudinal magnetisation lie on the ellipsoid u² + v² = (T2/T1)·mz·(M0 − mz). -/
theorem steady_state_lies_on_ellipsoid (w1 T1 T2 M0 d D mz u v : ℝ) (hw1 : 0 < w1) (hT1 : 0 < T1) (hT2 : 0 < T2) (hM0 : 0 < M0)
    (hne : D ≠ 0) (eD : D = 1 + d ^ 2 * T2 ^ 2 + w1 ^ 2 * T1 * T2)
    (emz : mz = M0 * (1 + d ^ 2 * T2 ^ 2) / D) (eu : u = M0 * w1 * d * T2 ^ 2 / D)
    (ev : v = M0 * w1 * T2 / D) :
    u ^ 2 + v ^ 2 = T2 / T1 * mz * (M0 - mz) := by
  subst ev eu emz eD
  field_simp
  ring

end SteadyStateOfConductionElectronSpin
